import Mathlib

/-!
# Volume relaxation of an implanted layer: density, swelling and mean depth of the dose

A layer, such as copper, swells when it retains implanted atoms, such as tungsten. Each species has a fixed atomic volume, the volumes add without voids, and the layer is laterally uniform with fixed area.

A1, A2, A3 are the numbers of atoms of species 1, 2, 3 per unit area. N1, N2, N3 are the atomic densities of the pure species, so the thickness is A1/N1 + A2/N2 + A3/N3. For two species, 1 is the host and 2 the implant, u is the retained dose per unit area, and w is the atomic fraction of the implant.

For the depth profile, the layer is divided into four slabs, numbered from the surface. They keep their host atoms and retain the fractions g1, g2, g3 and 1 − g1 − g2 − g3 of the dose, each spread uniformly within its slab.
-/

open Real

namespace VolumeRelaxationOfAnImplantedLayer

/-- In a layer of three species, the total atom count per unit area divided by the thickness equals the reciprocal of the mean atomic volume, weighted by the atomic fractions. -/
theorem total_density_eq_inverse_mean_atomic_volume (A1 A2 A3 N1 N2 N3 : ℝ) (hA1 : 0 < A1) (hA2 : 0 < A2) (hA3 : 0 < A3) (hN1 : 0 < N1)
    (hN2 : 0 < N2) (hN3 : 0 < N3) :
    (A1 + A2 + A3) / (A1 / N1 + A2 / N2 + A3 / N3) = 1 / (A1 / (A1 + A2 + A3) / N1 + A2 / (A1 + A2 + A3) / N2 + A3 / (A1 + A2 + A3) / N3) := by
  field_simp

/-- Write the thickness of a two-species layer as the total count A1 + u times the mean atomic volume. At fixed host count A1, its derivative with respect to the retained dose u is 1/N2, the atomic volume of the implant. -/
theorem thickness_derivative_in_dose_eq_implant_atomic_volume (A1 N1 N2 u : ℝ) (hA1 : 0 < A1) (hN1 : 0 < N1) (hN2 : 0 < N2) (hu : 0 < u) :
    deriv (fun u ↦ (A1 + u) * (A1 / (A1 + u) / N1 + u / (A1 + u) / N2)) u = 1 / N2 := by
  have hder : HasDerivAt (fun u ↦ (A1 + u) * (A1 / (A1 + u) / N1 + u / (A1 + u) / N2)) _ u :=
    ((hasDerivAt_id' _).const_add A1).fun_mul ((((hasDerivAt_const _ A1).fun_div ((hasDerivAt_id' _).const_add A1) (by positivity)).div_const N1).fun_add (((hasDerivAt_id' _).fun_div ((hasDerivAt_id' _).const_add A1) (by positivity)).div_const N2))
  rw [hder.deriv]
  field_simp
  ring

/-- For two species, the average of the pure densities weighted by atomic fraction, minus the density given by additive atomic volumes, equals (1 − w)·w·(N1 − N2)² / ((1 − w)·N2 + w·N1). -/
theorem averaged_density_minus_additive_volume_density (N1 N2 w : ℝ) (hN1 : 0 < N1) (hN2 : 0 < N2) (hw : 0 < w)
    (hne : (1 - w) / N1 + w / N2 ≠ 0) (hne1 : (1 - w) * N2 + w * N1 ≠ 0) :
    (1 - w) * N1 + w * N2 - 1 / ((1 - w) / N1 + w / N2) = (1 - w) * w * (N1 - N2) ^ 2 / ((1 - w) * N2 + w * N1) := by
  field_simp
  ring

/-- In units of the total swelling, relaxation increases the depth of a slab's centre below the surface by the dose fractions of all slabs above it plus half its own. Weighted by the dose fractions of the four slabs, these shifts sum to 1/2. -/
theorem dose_weighted_depth_shift_eq_half_swelling (g1 g2 g3 : ℝ) (hg1 : 0 < g1) (hg2 : 0 < g2) (hg3 : 0 < g3) :
    g1 * (g1 / 2) + g2 * (g1 + g2 / 2) + g3 * (g1 + g2 + g3 / 2) + (1 - g1 - g2 - g3) * (g1 + g2 + g3 + (1 - g1 - g2 - g3) / 2) = 1 / 2 := by
  ring

end VolumeRelaxationOfAnImplantedLayer
